import Mathlib

/-!
# Gyration and recoil of an ion capturing electrons in a magnetic field

A nonrelativistic ion of mass Ms, charge number q and momentum magnitude ps moves in a uniform magnetic field B along z. Between captures only the magnetic force acts. With cyclotron frequency w = qeB/Ms (e the elementary charge) and time t, a momentum perpendicular to the field and initially along x has components px = ps·cos(w·t), py = −ps·sin(w·t).

Each capture is an instantaneous collision with a resting molecule of mass m, which stays whole; the electron's mass is neglected. It releases kinetic energy Qs and lowers the charge number from q = qs + 1 to qs. With et = m/(Ms + m), the ion's outgoing centre-of-mass momentum has magnitude k = √(et²·ps² + 2·et·Ms·Qs); forward scattering gives laboratory momentum f = (1 − et)·ps + k. For q·et ≤ 1, the triangle inequality bounds eB times the guiding centre's jump by (1 − q·et)·ps/(q·qs) + k/qs.
-/

open Real

namespace GyrationAndRecoilOfAnIon

/-- The time derivative of the momentum component px = ps·cos(w·t) equals w·py, with py = −ps·sin(w·t). This is the x component of the equation of motion under the magnetic force. -/
theorem gyration_px_derivative_eq_w_mul_py (ps w t : ℝ) (hps : 0 < ps) (hw : 0 < w) (ht : 0 < t) :
    deriv (fun t ↦ ps * cos (w * t)) t = w * ((-ps) * sin (w * t)) := by
  have hder : HasDerivAt (fun t ↦ ps * cos (w * t)) _ t :=
    ((hasDerivAt_id' _).const_mul w).cos.const_mul ps
  rw [hder.deriv]
  ring

/-- The time derivative of the momentum component py = −ps·sin(w·t) equals −w·px, with px = ps·cos(w·t). This is the y component of the equation of motion under the magnetic force. -/
theorem gyration_py_derivative_eq_neg_w_mul_px (ps w t : ℝ) (hps : 0 < ps) (hw : 0 < w) (ht : 0 < t) :
    deriv (fun t ↦ (-ps) * sin (w * t)) t = (-w) * ps * cos (w * t) := by
  have hder : HasDerivAt (fun t ↦ (-ps) * sin (w * t)) _ t :=
    ((hasDerivAt_id' _).const_mul w).sin.const_mul (-ps)
  rw [hder.deriv]
  ring

/-- The expression (1 − q·et)·ps/(q·qs) + k/qs, with q = qs + 1, equals f/qs − ps/q, the change in the ion's momentum per charge number in a forward capture. -/
theorem jump_bound_eq_forward_change_in_momentum_per_charge (Ms ps Qs et qs : ℝ) (hMs : 0 < Ms) (hps : 0 < ps) (hQs : 0 < Qs) (het : 0 < et)
    (hqs : 0 < qs) :
    (1 - (qs + 1) * et) * ps / ((qs + 1) * qs) + √(et ^ 2 * ps ^ 2 + 2 * et * Ms * Qs) / qs = ((1 - et) * ps + √(et ^ 2 * ps ^ 2 + 2 * et * Ms * Qs)) / qs - ps / (qs + 1) := by
  field_simp
  ring

end GyrationAndRecoilOfAnIon
